import Mathlib

/-!
# Apparent activation energy of the transition from active to passive oxidation of silicon

In molecular flow, O₂ removes silicon from a clean, hot surface as SiO vapour up to a transition pressure pₜ, above which solid SiO₂ covers the surface. The premise here is that pₜ is proportional to (T_g/ts)^(1/2) · p_eq(ts), with a factor independent of temperature. T_g is the gas temperature, ts the surface temperature, and p_eq the equilibrium SiO pressure of Si + SiO₂ ⇌ 2 SiO. H1 is the standard enthalpy of this reaction from left to right, per mole of reaction as written, and r1 is the gas constant. H1 and the reaction entropy are taken as independent of temperature, so ln p_eq is −H1/(2·r1·ts) plus a constant. The apparent activation energy is r1·ts² times the derivative of ln pₜ with respect to ts. Terms of ln pₜ that do not depend on ts are omitted.
-/

open Real

namespace ApparentActivationEnergyOfTheTransition

/-- When gas and surface share the temperature ts, so that ln pₜ varies as −H1/(2·r1·ts), the apparent activation energy is half the reaction enthalpy. -/
theorem activation_energy_gas_and_surface_heated_together (ts r1 H1 : ℝ) (hts : 0 < ts) (hr1 : 0 < r1) (hH1 : 0 < H1) :
    r1 * ts ^ 2 * deriv (fun ts ↦ (-H1) / (2 * r1 * ts)) ts = H1 / 2 := by
  have hder : HasDerivAt (fun ts ↦ (-H1) / (2 * r1 * ts)) _ ts :=
    (hasDerivAt_const _ (-H1)).fun_div ((hasDerivAt_id' _).const_mul (2 * r1)) (by positivity)
  rw [hder.deriv]
  field_simp
  ring

/-- When the surface alone is heated and the gas temperature is fixed, so that ln pₜ varies as −(ln ts)/2 − H1/(2·r1·ts), the apparent activation energy is half the reaction enthalpy minus r1·ts/2. -/
theorem activation_energy_surface_heated_at_fixed_gas_temperature (ts r1 H1 : ℝ) (hts : 0 < ts) (hr1 : 0 < r1) (hH1 : 0 < H1) :
    r1 * ts ^ 2 * deriv (fun ts ↦ (-log ts) / 2 - H1 / (2 * r1 * ts)) ts = H1 / 2 - r1 * ts / 2 := by
  have hder : HasDerivAt (fun ts ↦ (-log ts) / 2 - H1 / (2 * r1 * ts)) _ ts :=
    (((hasDerivAt_id' _).log (by positivity)).fun_neg.div_const 2).fun_sub ((hasDerivAt_const _ H1).fun_div ((hasDerivAt_id' _).const_mul (2 * r1)) (by positivity))
  rw [hder.deriv]
  field_simp
  ring

end ApparentActivationEnergyOfTheTransition
